import Mathlib

/-!
# Dead-end photopolymerization: monomer decay and the time to reach a target conversion

Constant ultraviolet light of intensity J cleaves the photoinitiator of a uniform resist with fixed volume and rate constants. Radicals (concentration R) are in steady state and are lost at rate 2bR². Monomer (concentration M, initially M₀) is consumed only by propagation, at rate aRM. Here t is time, a the propagation constant, b the termination constant and r the initial initiation rate.

In the first theorem, k is the initiator's cleavage rate constant; k and r are proportional to J. Then R = √(r/(2b))·exp(−kt/2) and M/M₀ = exp(−Λ(1 − exp(−kt/2))), with Λ = (2a/k)√(r/(2b)) ∝ 1/√J. A target conversion is therefore reachable only below a critical intensity Jc.

In the other theorems, u = √(J/Jc), physically between 0 and 1, and k is the cleavage rate constant at Jc. The cure time needed to reach the target is −2 ln(1 − u)/(ku²).
-/

open Real

namespace DeadEndPhotopolymerizationMonomerDecayAnd

/-- For t > 0 and positive constants, the time derivative of the remaining monomer fraction M/M₀ = exp(−Λ(1 − exp(−kt/2))) equals −aR times that fraction, where R = √(r/(2b))·exp(−kt/2) is the steady-state radical concentration. -/
theorem monomer_fraction_satisfies_propagation_rate_law (t k a b r : ℝ) (ht : 0 < t) (hk : 0 < k) (ha : 0 < a) (hb : 0 < b) (hr : 0 < r) :
    deriv (fun t ↦ exp ((-(2 * a / k)) * √(r / (2 * b)) * (1 - exp ((-k) * t / 2)))) t = (-a) * √(r / (2 * b)) * exp ((-k) * t / 2) * exp ((-(2 * a / k)) * √(r / (2 * b)) * (1 - exp ((-k) * t / 2))) := by
  have hder : HasDerivAt (fun t ↦ exp ((-(2 * a / k)) * √(r / (2 * b)) * (1 - exp ((-k) * t / 2)))) _ t :=
    (((((hasDerivAt_id' _).const_mul (-k)).div_const 2).exp.const_sub 1).const_mul ((-(2 * a / k)) * √(r / (2 * b)))).exp
  rw [hder.deriv]
  field_simp

/-- For k > 0 and 0 < u < 1, the derivative of the cure time −2 ln(1 − u)/(ku²) with respect to u is 2g(u)/(ku³), where g(u) = u/(1 − u) + 2 ln(1 − u). -/
theorem cure_time_derivative (k u : ℝ) (hk : 0 < k) (hu : 0 < u) (hne : 1 - u ≠ 0) :
    deriv (fun u ↦ (-2) * log (1 - u) / (k * u ^ 2)) u = 2 * (u / (1 - u) + 2 * log (1 - u)) / (k * u ^ 3) := by
  have hder : HasDerivAt (fun u ↦ (-2) * log (1 - u) / (k * u ^ 2)) _ u :=
    ((((hasDerivAt_id' _).const_sub 1).log hne).const_mul (-2)).fun_div (((hasDerivAt_id' _).fun_pow 2).const_mul k) (by positivity)
  rw [hder.deriv]
  field_simp
  ring

/-- For 0 < u < 1, the factor g(u) = u/(1 − u) + 2 ln(1 − u) in the slope of the cure time has the derivative (2u − 1)/(1 − u)² with respect to u. -/
theorem derivative_of_cure_time_slope_factor (u : ℝ) (hu : 0 < u) (hne : 1 - u ≠ 0) (hne1 : (1 - u) ^ 2 ≠ 0) :
    deriv (fun u ↦ u / (1 - u) + 2 * log (1 - u)) u = (2 * u - 1) / (1 - u) ^ 2 := by
  have hder : HasDerivAt (fun u ↦ u / (1 - u) + 2 * log (1 - u)) _ u :=
    ((hasDerivAt_id' _).fun_div ((hasDerivAt_id' _).const_sub 1) hne).fun_add ((((hasDerivAt_id' _).const_sub 1).log hne).const_mul 2)
  rw [hder.deriv]
  field_simp
  ring

end DeadEndPhotopolymerizationMonomerDecayAnd
